import Mathlib

/-!
# Coherent bremsstrahlung in a crystal: recoil kinematics and cross-section factors

An unpolarised electron of mass ms and energy En, moving along z through a crystal's static potential V, emits a photon of energy x·En (ħ=c=1). The amplitude is first order in V and in the radiation coupling; energies far exceed ms and all transverse momenta.

The vector a=(ax, ay) is the photon's transverse momentum divided by x; q⊥=(qx, qy) is the target's transverse recoil, of magnitude q; b=(bx, by') is a+q⊥. The denominators are Dsa=ms²+|a|² and Dsb=ms²+|b|². The longitudinal recoil is at least δ=ms²·x/(2·En·(1−x)). The fine-structure constant is al, and Zs is the nuclear charge number. For a reciprocal lattice vector with longitudinal component g∥>0, y=δ/g∥ and r=2·En·g∥/ms², so that 1−x=1/(1+r·y).
-/

open Real

namespace CoherentBremsstrahlungInACrystalRecoil

/-- The high-energy expression for the longitudinal recoil, a sum of terms from the incident electron, the final electron and the photon, equals x·(ms² + |a + q⊥|²)/(2·En·(1 − x)) + |q⊥|²/(2·En). -/
theorem longitudinal_recoil_completed_square (x ms En ax ay qx qy : ℝ) (hx : 0 < x) (hms : 0 < ms) (hEn : 0 < En)
    (hne : 2 * En * (1 - x) ≠ 0) :
    (-ms ^ 2) / (2 * En) + (ms ^ 2 + (x * ax + qx) ^ 2 + (x * ay + qy) ^ 2) / (2 * En * (1 - x)) + x * (ax ^ 2 + ay ^ 2) / (2 * En) = x / (2 * En * (1 - x)) * (ms ^ 2 + (ax + qx) ^ 2 + (ay + qy) ^ 2) + (qx ^ 2 + qy ^ 2) / (2 * En) := by
  grind

/-- The quantities J = b/Dsb − a/Dsa and K = ms/Dsb − ms/Dsa of the emission amplitude satisfy |J|² + K² = |b − a|²/(Dsa·Dsb), where b − a is the transverse recoil. -/
theorem emission_amplitude_terms_sum_of_squares (ms ax ay bx by' Dsa Dsb : ℝ) (hms : 0 < ms) (hne : Dsb ≠ 0) (hne1 : Dsa ≠ 0)
    (hne2 : Dsa * Dsb ≠ 0) (eDsa : Dsa = ms ^ 2 + ax ^ 2 + ay ^ 2)
    (eDsb : Dsb = ms ^ 2 + bx ^ 2 + by' ^ 2) :
    (bx / Dsb - ax / Dsa) ^ 2 + (by' / Dsb - ay / Dsa) ^ 2 + (ms / Dsb - ms / Dsa) ^ 2 = ((bx - ax) ^ 2 + (by' - ay) ^ 2) / (Dsa * Dsb) := by
  subst eDsb eDsa
  field_simp
  ring

/-- The prefactor 16π·al·En²·(1 − x)/x² of the spin-averaged squared amplitude, multiplied by the flux and phase-space factors, equals al/(x·(2π)⁴), the prefactor of dσ/dx. -/
theorem cross_section_prefactor (x En al : ℝ) (hx : 0 < x) (hEn : 0 < En) (hal : 0 < al)
    (hne : (2 * π) ^ 6 * 2 * En * (1 - x) * 2 * x * En ≠ 0) :
    16 * π * al * En ^ 2 * (1 - x) / x ^ 2 * 2 * π / (2 * En) * En * x ^ 2 / ((2 * π) ^ 6 * 2 * En * (1 - x) * 2 * x * En) = al / (x * (2 * π) ^ 4) := by
  grind

/-- For positive y and r, the function y·(1 + 1/(1 + r·y)²), which serves as the upper bound on the spectral shape of one coherent term, has derivative 1 − 1/(1 + r·y)² + 2/(1 + r·y)³ with respect to y at fixed r. -/
theorem deriv_of_coherent_peak_bound (y r : ℝ) (hy : 0 < y) (hr : 0 < r) :
    deriv (fun y ↦ y * (1 + 1 / (1 + r * y) ^ 2)) y = 1 - 1 / (1 + r * y) ^ 2 + 2 / (1 + r * y) ^ 3 := by
  have hder : HasDerivAt (fun y ↦ y * (1 + 1 / (1 + r * y) ^ 2)) _ y :=
    (hasDerivAt_id' _).fun_mul (((hasDerivAt_const _ 1).fun_div ((((hasDerivAt_id' _).const_mul r).const_add 1).fun_pow 2) (by positivity)).const_add 1)
  rw [hder.deriv]
  field_simp
  ring

/-- The product of the prefactor al/(2π)⁴, the radial measure factor 2π·q, the squared unscreened Coulomb potential (4π·Zs·al/q²)² and the factor 8π·(q/(2·ms))² from the integral over b equals 4/q times the cross-section unit Zs²·al³/ms². -/
theorem incoherent_background_prefactor (ms q al Zs : ℝ) (hms : 0 < ms) (hq : 0 < q) (hal : 0 < al) (hZs : 0 < Zs) :
    al / (2 * π) ^ 4 * 2 * π * q * (4 * π * Zs * al / q ^ 2) ^ 2 * 8 * π * (q / (2 * ms)) ^ 2 = Zs ^ 2 * al ^ 3 / ms ^ 2 * 4 / q := by
  field_simp
  ring

end CoherentBremsstrahlungInACrystalRecoil
